import Mathlib

/-!
# Rate reading of a gyroscope with a frequency split

A quadruple-mass gyroscope is modelled by two linear, undamped modes of equal modal mass, with angular frequencies ω₀ ± D/2 at rest, where D > 0. Rotation at a constant rate Ω about the chip normal couples the modes through the Coriolis term 2kΩ, where k is the angular gain. For D ≪ ω₀, |Ω| ≪ ω₀ and k near 1, the eigenfrequencies are approximately ω± = ω₀ ± √((D/2)² + (kΩ)²). A frequency readout reports (ω₊ − ω₋)/(2k), which in this approximation is √(Ω² + Ωc²), with Ωc = D/(2k). The theorems take this form of the reading as given.

The symbol u is the magnitude |Ω| of the rotation rate, oc is Ωc, the reading at rest, and es is the tolerance ε on the relative error, defined as reading/|Ω| − 1. All three are positive.
-/

open Real

namespace RateReadingOfAGyroscopeWith

/-- The derivative of the reading √(u² + oc²) with respect to the rate magnitude u equals u divided by the reading. -/
theorem slope_of_reading_eq_rate_div_reading (u oc : ℝ) (hu : 0 < u) (hoc : 0 < oc) :
    deriv (fun u ↦ √(u ^ 2 + oc ^ 2)) u = u / √(u ^ 2 + oc ^ 2) := by
  have hder : HasDerivAt (fun u ↦ √(u ^ 2 + oc ^ 2)) _ u :=
    (((hasDerivAt_id' _).fun_pow 2).add_const (oc ^ 2)).sqrt (by positivity)
  rw [hder.deriv]
  ring

/-- At the rate magnitude oc/√(es(2 + es)), the squared reading divided by the squared rate equals (1 + es)². This corresponds to a relative error of exactly es. -/
theorem squared_reading_ratio_at_threshold_rate (oc es : ℝ) (hoc : 0 < oc) (hes : 0 < es) :
    ((oc / √(es * (2 + es))) ^ 2 + oc ^ 2) / (oc / √(es * (2 + es))) ^ 2 = (1 + es) ^ 2 := by
  field_simp
  rw [Real.sq_sqrt (by positivity)]
  ring

end RateReadingOfAGyroscopeWith
